import Mathlib

/-!
# Effective curvature on a spin-crossing seam

Two electronic states of different spin cross on a seam where their energies agree. At a stationary point of the energy on the seam, their gradients are collinear: g₁ = a₁u and g₂ = a₂u, where u is the unit vector along g₁ − g₂ ≠ 0 and a₁, a₂ are signed slopes. The energy's curvature within the seam is given by the effective Hessian W = (a₁H₂ − a₂H₁)/(a₁ − a₂), with H₁, H₂ the states' Hessians. This formula is taken as given; the theorems are algebraic identities for its component along a unit tangent vector t.

The symbols c1 = tᵀH₁t and c2 = tᵀH₂t are the two states' curvatures, and dn = |g₁ − g₂| = a₁ − a₂ > 0. The symbol sb is the signed slope a₂, so a₁ = sb + dn. When both slopes are negative, G1 = |g₁| = −a₁, so |g₂| = G1 + dn.
-/

open Real

namespace EffectiveCurvatureOnASpinCrossing

/-- The effective curvature (a₁c2 − a₂c1)/(a₁ − a₂) minus the mean curvature (c1 + c2)/2 of the two states equals (a₁ + a₂)(c2 − c1)/(2(a₁ − a₂)), where a₁ = sb + dn and a₂ = sb. -/
theorem effective_curvature_minus_mean_curvature (c1 c2 sb dn : ℝ) (hdn : 0 < dn) :
    ((sb + dn) * c2 - sb * c1) / dn - (c1 + c2) / 2 = (2 * sb + dn) * (c2 - c1) / (2 * dn) := by
  field_simp
  ring

/-- For parallel gradients with both slopes negative, a₁ = −G1 and a₂ = −G1 − dn, the effective curvature equals (|g₁|c2 − |g₂|c1)/(|g₁| − |g₂|), with the gradient lengths |g₁| = G1 and |g₂| = G1 + dn. -/
theorem effective_curvature_in_gradient_lengths_for_negative_slopes (c1 c2 dn G1 : ℝ) (hdn : 0 < dn) (hG1 : 0 < G1) (hne : (-G1) - ((-G1) - dn) ≠ 0)
    (hne1 : G1 - (G1 + dn) ≠ 0) :
    ((-G1) * c2 - ((-G1) - dn) * c1) / ((-G1) - ((-G1) - dn)) = (G1 * c2 - (G1 + dn) * c1) / (G1 - (G1 + dn)) := by
  ring

end EffectiveCurvatureOnASpinCrossing
